import Mathlib

/-!
# Apparent activation parameters for diffusion by monovacancies and divacancies

A tracer atom diffuses in a face-centred cubic metal through monovacancies (index 1) and divacancies (index 2). The diffusion coefficients of the two mechanisms are taken to add, and each follows an Arrhenius law with a prefactor A1 or A2 independent of temperature and pressure. b is 1/(k_B T) and pr is the pressure. At fixed pressure, q1 and q2 are the activation enthalpies, and B1 and B2 the diffusion coefficients of the mechanisms. Where the pressure varies, q1 and q2 are the activation enthalpies at zero pressure, v1 and v2 the constant activation volumes, q1 + pr·v1 and q2 + pr·v2 the activation enthalpies at pressure pr, and S1 and S2 the diffusion coefficients. For two isotopes of the tracer, l1 and l2 are the coefficients of the light one, h1 and h2 those of the heavy one.
-/

open Real

namespace ApparentActivationParametersForDiffusionBy

/-- At fixed pressure, the negative derivative of the logarithm of the total diffusion coefficient with respect to 1/(k_B T) is the mean of the two activation enthalpies, weighted by each mechanism's diffusion coefficient. -/
theorem apparent_activation_enthalpy_eq_weighted_mean (A1 A2 q1 q2 b B1 B2 : ℝ) (hA1 : 0 < A1) (hA2 : 0 < A2) (hq1 : 0 < q1) (hq2 : 0 < q2)
    (hb : 0 < b) (eB1 : B1 = A1 * exp ((-b) * q1)) (eB2 : B2 = A2 * exp ((-b) * q2)) :
    -deriv (fun b ↦ log (A1 * exp ((-b) * q1) + A2 * exp ((-b) * q2))) b = (B1 * q1 + B2 * q2) / (B1 + B2) := by
  subst eB2 eB1
  have hder : HasDerivAt (fun b ↦ log (A1 * exp ((-b) * q1) + A2 * exp ((-b) * q2))) _ b :=
    ((((hasDerivAt_id' _).fun_neg.mul_const q1).exp.const_mul A1).fun_add (((hasDerivAt_id' _).fun_neg.mul_const q2).exp.const_mul A2)).log (by positivity)
  rw [hder.deriv]
  ring

/-- At fixed temperature, −k_B T times the pressure derivative of the logarithm of the total diffusion coefficient is the mean of the two activation volumes, weighted by each mechanism's diffusion coefficient. -/
theorem apparent_activation_volume_eq_weighted_mean (A1 A2 q1 q2 v1 v2 b pr S1 S2 : ℝ) (hA1 : 0 < A1) (hA2 : 0 < A2) (hq1 : 0 < q1)
    (hq2 : 0 < q2) (hv1 : 0 < v1) (hv2 : 0 < v2) (hb : 0 < b) (hpr : 0 < pr)
    (eS1 : S1 = A1 * exp ((-b) * (q1 + pr * v1)))
    (eS2 : S2 = A2 * exp ((-b) * (q2 + pr * v2))) :
    (-deriv (fun pr ↦ log (A1 * exp ((-b) * (q1 + pr * v1)) + A2 * exp ((-b) * (q2 + pr * v2)))) pr) / b = (S1 * v1 + S2 * v2) / (S1 + S2) := by
  subst eS2 eS1
  have hder : HasDerivAt (fun pr ↦ log (A1 * exp ((-b) * (q1 + pr * v1)) + A2 * exp ((-b) * (q2 + pr * v2)))) _ pr :=
    ((((((hasDerivAt_id' _).mul_const v1).const_add q1).const_mul (-b)).exp.const_mul A1).fun_add (((((hasDerivAt_id' _).mul_const v2).const_add q2).const_mul (-b)).exp.const_mul A2)).log (by positivity)
  rw [hder.deriv]
  field_simp
  ring

/-- The ratio of the light isotope's total diffusion coefficient to the heavy isotope's, minus one, is the weighted mean of the same quantity for the two mechanisms. The weights are the shares of the mechanisms in the heavy isotope's diffusion coefficient. -/
theorem isotope_ratio_sub_one_eq_weighted_mean (l1 l2 h1 h2 : ℝ) (hl1 : 0 < l1) (hl2 : 0 < l2) (hh1 : 0 < h1) (hh2 : 0 < h2) :
    (l1 + l2) / (h1 + h2) - 1 = h1 / (h1 + h2) * (l1 / h1 - 1) + h2 / (h1 + h2) * (l2 / h2 - 1) := by
  field_simp
  ring

end ApparentActivationParametersForDiffusionBy
